import Mathlib

/-!
# Upper temperature of an inhibitor layer limited by desorption between zones

In spatial atomic layer deposition, an inhibitor desorbs during an exposure-free interval t at constant temperature T, with first-order rate constant k = ν·exp(−E/(k_B·T)) and no readsorption. Starting from full coverage, the lost fraction stays within a tolerance f up to T* = E/(k_B·L), where L = ln(νt/g) > 0 and g = −ln(1−f).

In the sensitivity theorem, x is the interval t and 100·a stands for ν/g, so log(100·a·x) = L. In the two expansion theorems, x = (ln r)/L, where lengthening the interval by a factor r multiplies T* by 1/(1+x). In the refill theorem, p is the tolerance f and z is the fraction of vacant sites refilled between repeated intervals. With the survival factor s = exp(−kt), the steady-state vacant fraction at the end of an interval is (1−s)/(1−(1−z)·s).
-/

open Real

namespace UpperTemperatureOfAnInhibitorLayer

/-- For L = log(100·a·x) ≠ 0, the reduced temperature bound k_B·T*/E = 1/L has logarithmic derivative −1/L with respect to the logarithm of the interval x. -/
theorem log_sensitivity_of_bound_to_interval (x a : ℝ) (hx : 0 < x) (ha : 0 < a) (hne : log (100 * a * x) ≠ 0) :
    x * deriv (fun x ↦ 1 / log (100 * a * x)) x * log (100 * a * x) = (-1) / log (100 * a * x) := by
  have hder : HasDerivAt (fun x ↦ 1 / log (100 * a * x)) _ x :=
    (hasDerivAt_const _ 1).fun_div (((hasDerivAt_id' _).const_mul (100 * a)).log (by positivity)) hne
  rw [hder.deriv]
  field_simp
  ring

/-- For x > 0, the ratio of the first-order form 1 − x to the full factor 1/(1+x), written as a product with 1 + x, equals 1 − x². -/
theorem first_order_expansion_over_full_bound (x : ℝ) (hx : 0 < x) :
    (1 - x) * (1 + x) = 1 - x ^ 2 := by
  ring

/-- For x > 0, the ratio of the second-order form 1 − x + x² to the full factor 1/(1+x), written as a product with 1 + x, equals 1 + x³. -/
theorem second_order_expansion_over_full_bound (x : ℝ) (hx : 0 < x) :
    (1 - x + x ^ 2) * (1 + x) = 1 + x ^ 3 := by
  ring

/-- For a positive tolerance p and refill fraction z, the survival factor s = 1/(1 + z·p/(1−p)) makes the steady-state vacant fraction equal to p, provided the denominators are nonzero. -/
theorem steady_vacancy_with_refill_equals_tolerance (p z : ℝ) (hp : 0 < p) (hz : 0 < z) (hne : 1 - (1 - z) / (1 + z * p / (1 - p)) ≠ 0)
    (hne1 : 1 + z * p / (1 - p) ≠ 0) (hne2 : 1 - p ≠ 0) :
    (1 - 1 / (1 + z * p / (1 - p))) / (1 - (1 - z) / (1 + z * p / (1 - p))) = p := by
  grind

end UpperTemperatureOfAnInhibitorLayer
